import Mathlib

/-!
# Hot-carrier breaking of Si–H bonds: second-order repassivation and a wrong linear law

Hot carriers break Si–H bonds at a silicon/oxide interface (initially n0 per area, all intact) at constant rate k per intact bond. Each break frees one hydrogen atom. These atoms, the only free hydrogen, stay evenly mixed at the interface and react only by mass-action repassivation with coefficient g. Their density therefore equals the broken-bond density n, so dn/dt = k(n0−n) − g·n², with t the time. For this law, y = 2k·n0/n − k, and Dsym = √(k²+4k·g·n0), also written d.

A wrong linear law sets the free hydrogen density to n0, making the recovery term r·n with r = g·n0. Lsym is its broken-bond density, Linf its plateau for any constant r.

For recovery after stress (k = 0), n1 is the starting broken-bond density and t the time since stress ended.
-/

open Real

namespace HotCarrierBreakingOfSiH

/-- The density Lsym = k·n0/(k + g·n0)·(1 − exp(−(k + g·n0)·t)) satisfies the wrong linear rate equation dLsym/dt = k(n0 − Lsym) − g·n0·Lsym. -/
theorem exponential_saturation_solves_wrong_linear_law (k g n0 t Lsym : ℝ) (hk : 0 < k) (hg : 0 < g) (hn0 : 0 < n0) (ht : 0 < t)
    (eLsym : Lsym = k * n0 / (k + g * n0) * (1 - exp ((-(k + g * n0)) * t))) :
    deriv (fun t ↦ k * n0 / (k + g * n0) * (1 - exp ((-(k + g * n0)) * t))) t = k * (n0 - Lsym) - g * n0 * Lsym := by
  subst eLsym
  have hder : HasDerivAt (fun t ↦ k * n0 / (k + g * n0) * (1 - exp ((-(k + g * n0)) * t))) _ t :=
    (((hasDerivAt_id' _).const_mul (-(k + g * n0))).exp.const_sub 1).const_mul (k * n0 / (k + g * n0))
  rw [hder.deriv]
  field_simp
  ring

/-- The expression −(y + k)²/2 + k(y + k) + 2k·g·n0, which is the rate of change of y under the second-order law, equals (Dsym² − y²)/2. -/
theorem linear_terms_cancel_in_transformed_rate (k g n0 y Dsym : ℝ) (hk : 0 < k) (hg : 0 < g) (hn0 : 0 < n0) (hy : 0 < y)
    (eDsym : Dsym = √(k ^ 2 + 4 * k * g * n0)) :
    (-(y + k) ^ 2) / 2 + k * (y + k) + 2 * k * g * n0 = (Dsym ^ 2 - y ^ 2) / 2 := by
  subst eDsym
  rw [Real.sq_sqrt (by positivity)]
  ring

/-- For y = 2k·n0/n − k, the derivative dy/dn times the net bond-breaking rate k(n0 − n) − g·n² equals (Dsym² − y²)/2. -/
theorem substitution_transforms_second_order_rate_law (k g n0 n Dsym : ℝ) (hk : 0 < k) (hg : 0 < g) (hn0 : 0 < n0) (hn : 0 < n)
    (eDsym : Dsym = √(k ^ 2 + 4 * k * g * n0)) :
    deriv (fun n ↦ 2 * k * n0 / n - k) n * (k * (n0 - n) - g * n ^ 2) = (Dsym ^ 2 - (2 * k * n0 / n - k) ^ 2) / 2 := by
  subst eDsym
  have hder : HasDerivAt (fun n ↦ 2 * k * n0 / n - k) _ n :=
    ((hasDerivAt_const _ (2 * k * n0)).fun_div (hasDerivAt_id' _) (by positivity)).sub_const k
  rw [hder.deriv]
  field_simp
  rw [Real.sq_sqrt (by positivity)]
  ring

/-- For positive y and d with y ≠ d, the derivative of log((y + d)/(y − d))/d with respect to y is 2/(d² − y²), the reciprocal of the transformed rate (d² − y²)/2. -/
theorem log_antiderivative_for_separated_rate_law (y d : ℝ) (hy : 0 < y) (hd : 0 < d) (hne : y - d ≠ 0) (hne1 : d ^ 2 - y ^ 2 ≠ 0) :
    deriv (fun y ↦ log ((y + d) / (y - d)) / d) y = 2 / (d ^ 2 - y ^ 2) := by
  have hder : HasDerivAt (fun y ↦ log ((y + d) / (y - d)) / d) _ y :=
    ((((hasDerivAt_id' _).add_const d).fun_div ((hasDerivAt_id' _).sub_const d) hne).log (by positivity)).div_const d
  rw [hder.deriv]
  field_simp
  ring

/-- The broken-bond density n = n1/(1 + g·n1·t) satisfies dn/dt = −g·n², the second-order law with the stress switched off. -/
theorem hyperbolic_decay_solves_second_order_recovery (g t n1 : ℝ) (hg : 0 < g) (ht : 0 < t) (hn1 : 0 < n1) :
    deriv (fun t ↦ n1 / (1 + g * n1 * t)) t = (-g) * (n1 / (1 + g * n1 * t)) ^ 2 := by
  have hder : HasDerivAt (fun t ↦ n1 / (1 + g * n1 * t)) _ t :=
    (hasDerivAt_const _ n1).fun_div (((hasDerivAt_id' _).const_mul (g * n1)).const_add 1) (by positivity)
  rw [hder.deriv]
  field_simp
  ring

/-- At fixed r, the plateau Linf = k·n0/(k + r) of the wrong linear law has the logarithmic slope (k/Linf)·dLinf/dk = (n0 − Linf)/n0 with respect to the breaking rate. -/
theorem logarithmic_slope_of_wrong_linear_plateau (k n0 r Linf : ℝ) (hk : 0 < k) (hn0 : 0 < n0) (hr : 0 < r)
    (eLinf : Linf = k * n0 / (k + r)) :
    k * deriv (fun k ↦ k * n0 / (k + r)) k / Linf = (n0 - Linf) / n0 := by
  subst eLinf
  have hder : HasDerivAt (fun k ↦ k * n0 / (k + r)) _ k :=
    ((hasDerivAt_id' _).mul_const n0).fun_div ((hasDerivAt_id' _).add_const r) (by positivity)
  rw [hder.deriv]
  field_simp

end HotCarrierBreakingOfSiH
